import Mathlib

/-!
# Kinetic selectivity of two films under a saturating dose

Two initially unmodified films are exposed to the same constant flux of chlorine radicals. Each is modified at a rate proportional to its remaining capacity, and a removal step then takes all modified material and nothing else. The selectivity is the modified depth of film 1 divided by that of film 2.

The dose time is t. In depth_satisfies_rate_equation, a is the capacity of a film (its modified depth at saturation) and b its rate constant. In kinetic_factor_minus_one, a and b are the rate constants of film 1 and film 2; the kinetic factor is the filled fraction of film 1 divided by that of film 2.

In the other theorems, x is a film's rate constant times t. Subtracting film 2's value of x/(eˣ − 1) from film 1's and dividing the difference by t gives the logarithmic time derivative of the selectivity.
-/

open Real

namespace KineticSelectivityOfTwoFilmsUnder

/-- The modified depth a(1 − e^(−bt)) grows at a rate equal to the rate constant b times the capacity still unfilled. -/
theorem depth_satisfies_rate_equation (t a b : ℝ) (ht : 0 < t) (ha : 0 < a) (hb : 0 < b) :
    deriv (fun t ↦ a * (1 - exp ((-b) * t))) t = b * (a - a * (1 - exp ((-b) * t))) := by
  have hder : HasDerivAt (fun t ↦ a * (1 - exp ((-b) * t))) _ t :=
    (((hasDerivAt_id' _).const_mul (-b)).exp.const_sub 1).const_mul a
  rw [hder.deriv]
  ring

/-- The derivative of x/(eˣ − 1) with respect to x is (eˣ − 1 − x eˣ)/(eˣ − 1)² for positive x. -/
theorem deriv_x_div_exp_sub_one (x : ℝ) (hx : 0 < x) (hne : exp x - 1 ≠ 0) (hne1 : (exp x - 1) ^ 2 ≠ 0) :
    deriv (fun x ↦ x / (exp x - 1)) x = (exp x - 1 - x * exp x) / (exp x - 1) ^ 2 := by
  have hder : HasDerivAt (fun x ↦ x / (exp x - 1)) _ x :=
    (hasDerivAt_id' _).fun_div ((hasDerivAt_id' _).exp.sub_const 1) hne
  rw [hder.deriv]
  ring

/-- The derivative of eˣ − 1 − x eˣ with respect to x is −x eˣ for positive x. -/
theorem deriv_exp_sub_one_sub_x_mul_exp (x : ℝ) (hx : 0 < x) :
    deriv (fun x ↦ exp x - 1 - x * exp x) x = (-x) * exp x := by
  have hder : HasDerivAt (fun x ↦ exp x - 1 - x * exp x) _ x :=
    ((hasDerivAt_id' _).exp.sub_const 1).fun_sub ((hasDerivAt_id' _).fun_mul (hasDerivAt_id' _).exp)
  rw [hder.deriv]
  ring

/-- The kinetic factor minus 1 equals the unfilled fraction of film 2 minus that of film 1, divided by the filled fraction of film 2. -/
theorem kinetic_factor_minus_one (t a b : ℝ) (ht : 0 < t) (ha : 0 < a) (hb : 0 < b) (hne : 1 - exp ((-b) * t) ≠ 0) :
    (1 - exp ((-a) * t)) / (1 - exp ((-b) * t)) - 1 = (exp ((-b) * t) - exp ((-a) * t)) / (1 - exp ((-b) * t)) := by
  grind

end KineticSelectivityOfTwoFilmsUnder
